import Mathlib

/-!
# Capacitive energy of cancelling a magnetic tunnel junction's barrier by voltage

A magnetic tunnel junction has a uniformly magnetized free layer (area a, diameter dia, angle th to the film normal) and an insulator (thickness d, permittivity ep) carrying the whole voltage v. Without magnetic fields, the magnetic energy is a·(ki−kap−x·v/d)·sin²(th): ki is the zero-voltage interfacial anisotropy and kap the demagnetizing coefficient, both energies per area; x is the anisotropy decrease per unit electric field. The zero-voltage energy barrier is b = a·(ki−kap), or sg per area. The barrier vanishes at voltage vc = b·d/(x·a), where the capacitor stores est = ep·d·b²/(2·x²·a) at th = 0. gen is the electric enthalpy, chg = −∂gen/∂v the charge, fm the largest permitted electric field. For charging through a resistor by a linear ramp from 0 to vc, s is time and y ramp duration, both in RC time constants; w is capacitor voltage divided by vc.
-/

open Real

namespace CapacitiveEnergyOfCancellingAMagnetic

/-- The magnetic energy of the in-plane orientation (angle π/2) minus that of the perpendicular orientation (angle 0) is a·(ki − kap) − x·a·v/d. -/
theorem barrier_decreases_linearly_with_voltage (a d x v ki kap : ℝ) (ha : 0 < a) (hd : 0 < d) (hx : 0 < x) (hv : 0 < v) (hki : 0 < ki)
    (hkap : 0 < kap) :
    a * (ki - kap - x * v / d) * (sin (π / 2)) ^ 2 - a * (ki - kap - x * v / d) * (sin 0) ^ 2 = a * (ki - kap) - x * a * v / d := by
  simp
  ring

/-- At the cancelling field b/(x·a), the electric energy density times the insulator volume a·d equals est = ep·d·b²/(2·x²·a). -/
theorem field_energy_at_cancelling_field (a d ep x b est : ℝ) (ha : 0 < a) (hd : 0 < d) (hep : 0 < ep) (hx : 0 < x) (hb : 0 < b)
    (eest : est = ep * d * b ^ 2 / (2 * x ^ 2 * a)) :
    ep * (b / (x * a)) ^ 2 * a * d / 2 = est := by
  subst eest
  field_simp

/-- The charge, taken as minus the voltage derivative of the electric enthalpy, is the capacitor charge ep·a·v/d plus the magnetization-dependent term x·a·sin²(th)/d. -/
theorem charge_from_electric_enthalpy (a d ep x b v th chg : ℝ) (ha : 0 < a) (hd : 0 < d) (hep : 0 < ep) (hx : 0 < x)
    (hb : 0 < b) (hv : 0 < v) (hth : 0 < th)
    (echg : chg = -deriv (fun v ↦ (-ep) * a * v ^ 2 / (2 * d) + (b - x * a * v / d) * (sin th) ^ 2) v) :
    chg = ep * a * v / d + x * a * (sin th) ^ 2 / d := by
  subst echg
  have hder : HasDerivAt (fun v ↦ (-ep) * a * v ^ 2 / (2 * d) + (b - x * a * v / d) * (sin th) ^ 2) _ v :=
    ((((hasDerivAt_id' _).fun_pow 2).const_mul ((-ep) * a)).div_const (2 * d)).fun_add (((((hasDerivAt_id' _).const_mul (x * a)).div_const d).const_sub b).mul_const ((sin th) ^ 2))
  rw [hder.deriv]
  ring

/-- The energy held by the junction, enthalpy plus charge times voltage, equals the capacitive energy ep·a·v²/(2·d) plus the zero-voltage magnetic energy b·sin²(th). -/
theorem junction_energy_eq_capacitive_plus_magnetic (a d ep x b v th chg gen : ℝ) (ha : 0 < a) (hd : 0 < d) (hep : 0 < ep) (hx : 0 < x)
    (hb : 0 < b) (hv : 0 < v) (hth : 0 < th)
    (echg : chg = -deriv (fun v ↦ (-ep) * a * v ^ 2 / (2 * d) + (b - x * a * v / d) * (sin th) ^ 2) v)
    (egen : gen = (-ep) * a * v ^ 2 / (2 * d) + (b - x * a * v / d) * (sin th) ^ 2) :
    gen + chg * v = ep * a * v ^ 2 / (2 * d) + b * (sin th) ^ 2 := by
  subst egen echg
  have hder : HasDerivAt (fun v ↦ (-ep) * a * v ^ 2 / (2 * d) + (b - x * a * v / d) * (sin th) ^ 2) _ v :=
    ((((hasDerivAt_id' _).fun_pow 2).const_mul ((-ep) * a)).div_const (2 * d)).fun_add (((((hasDerivAt_id' _).const_mul (x * a)).div_const d).const_sub b).mul_const ((sin th) ^ 2))
  rw [hder.deriv]
  ring

/-- At the cancelling voltage vc, the electric enthalpy equals −est, independent of the magnetization angle th. -/
theorem enthalpy_at_cancelling_voltage_independent_of_angle (a d ep x b th est vc : ℝ) (ha : 0 < a) (hd : 0 < d) (hep : 0 < ep) (hx : 0 < x)
    (hb : 0 < b) (hth : 0 < th) (eest : est = ep * d * b ^ 2 / (2 * x ^ 2 * a))
    (evc : vc = b * d / (x * a)) :
    (-ep) * a * vc ^ 2 / (2 * d) + (b - x * a * vc / d) * (sin th) ^ 2 = -est := by
  subst evc eest
  field_simp
  ring

/-- The scaled capacitor voltage w = (s − 1 + exp(−s))/y satisfies dw/ds + w = s/y, the equation for charging through a resistor during a linear ramp. -/
theorem ramp_response_satisfies_rc_equation (s y w : ℝ) (hs : 0 < s) (hy : 0 < y) (ew : w = (s - 1 + exp (-s)) / y) :
    deriv (fun s ↦ (s - 1 + exp (-s)) / y) s + w = s / y := by
  subst ew
  have hder : HasDerivAt (fun s ↦ (s - 1 + exp (-s)) / y) _ s :=
    (((hasDerivAt_id' _).sub_const 1).fun_add (hasDerivAt_id' _).fun_neg.exp).div_const y
  rw [hder.deriv]
  ring

/-- At fixed b, x, ep and d, the logarithmic derivative of the stored energy with respect to area, (a/est)·∂est/∂a, equals −1. -/
theorem stored_energy_area_exponent_eq_neg_one (a d ep x b est : ℝ) (ha : 0 < a) (hd : 0 < d) (hep : 0 < ep) (hx : 0 < x) (hb : 0 < b)
    (eest : est = ep * d * b ^ 2 / (2 * x ^ 2 * a)) :
    a * deriv (fun a ↦ ep * d * b ^ 2 / (2 * x ^ 2 * a)) a / est = -1 := by
  subst eest
  have hder : HasDerivAt (fun a ↦ ep * d * b ^ 2 / (2 * x ^ 2 * a)) _ a :=
    (hasDerivAt_const _ (ep * d * b ^ 2)).fun_div ((hasDerivAt_id' _).const_mul (2 * x ^ 2)) (by positivity)
  rw [hder.deriv]
  field_simp
  ring

/-- For a disc of area π·dia²/4, the energy stored at the cancelling voltage is 2·ep·d·b²/(π·x²·dia²). -/
theorem stored_energy_in_terms_of_diameter (d ep x b dia : ℝ) (hd : 0 < d) (hep : 0 < ep) (hx : 0 < x) (hb : 0 < b) (hdia : 0 < dia) :
    ep * d * b ^ 2 / (2 * x ^ 2 * (π * dia ^ 2 / 4)) = 2 * ep * d * b ^ 2 / (π * x ^ 2 * dia ^ 2) := by
  ring

/-- With the zero-voltage barrier written as sg·a, the energy stored at the cancelling voltage is ep·d·sg²·a/(2·x²), proportional to the area at fixed sg. -/
theorem stored_energy_proportional_to_area_at_fixed_barrier_density (a d ep x sg : ℝ) (ha : 0 < a) (hd : 0 < d) (hep : 0 < ep) (hx : 0 < x) (hsg : 0 < sg) :
    ep * d * (sg * a) ^ 2 / (2 * x ^ 2 * a) = ep * d * sg ^ 2 * a / (2 * x ^ 2) := by
  field_simp

/-- At the area b/(x·fm), where the cancelling field equals the largest permitted field fm, the energy stored at the cancelling voltage is ep·d·fm·b/(2·x). -/
theorem stored_energy_at_field_ceiling (d ep x b fm : ℝ) (hd : 0 < d) (hep : 0 < ep) (hx : 0 < x) (hb : 0 < b) (hfm : 0 < fm) :
    ep * d * b ^ 2 / (2 * x ^ 2 * (b / (x * fm))) = ep * d * fm * b / (2 * x) := by
  field_simp

end CapacitiveEnergyOfCancellingAMagnetic
